import Mathlib

/-!
# Screened Coulomb interaction of a polarisable sheet in a supercell

A polarisable sheet of zero thickness lies in vacuum. Screening is static, and Hartree atomic units are used. The polarisability al is independent of wave vector and direction, r = 2π·al is the screening length, and q is the in-plane wave number. A supercell repeats the sheet along z with period L.

For a bare in-plane interaction S, the Dyson equation gives the screened interaction S/(1 + al·q²·S). With the Coulomb interaction cut off beyond |z−z′| = L/2, S = 2π/q and the screened interaction is Wsh. Without truncation, the bare and screened interactions are Sper and Wper.

The head is the matrix element with both wave numbers along z zero. With truncation, vhead is the bare head, and Whead is the screened head divided by L. The factor ff is (1−exp(−qL/2))/(qL/2). The Dyson solution and the expressions for S, Sper, vhead and Whead are premises.
-/

open Real

namespace ScreenedCoulombInteractionOfAPolarisable

/-- The head of the truncated bare interaction, divided by the period L, equals the two-dimensional Coulomb interaction 2π/q times the factor ff. -/
theorem truncated_bare_head_per_area (q L ff vhead : ℝ) (hq : 0 < q) (hL : 0 < L)
    (eff : ff = (1 - exp ((-q) * L / 2)) / (q * L / 2))
    (evhead : vhead = 4 * π * (1 - exp ((-q) * L / 2)) / q ^ 2) :
    vhead / L = 2 * π / q * ff := by
  subst evhead eff
  ring

/-- For the bare in-plane interaction S = 2π/q, the screened interaction S/(1 + al·q²·S) equals 2π/[q(1 + rq)]. -/
theorem screened_interaction_with_truncation (q r Wsh al : ℝ) (hq : 0 < q) (hr : 0 < r) (eWsh : Wsh = 2 * π / (q * (1 + r * q)))
    (eal : al = r / (2 * π)) :
    2 * π / q / (1 + al * q ^ 2 * (2 * π / q)) = Wsh := by
  subst eal eWsh
  field_simp

/-- For the bare interaction Sper = (2π/q)·coth(qL/2) of the untruncated stack, the screened interaction Sper/(1 + al·q²·Sper) equals 2π/[q(tanh(qL/2) + rq)]. -/
theorem screened_interaction_without_truncation (q L r Sper Wper al : ℝ) (hq : 0 < q) (hL : 0 < L) (hr : 0 < r)
    (eSper : Sper = 2 * π / (q * tanh (q * L / 2)))
    (eWper : Wper = 2 * π / (q * (tanh (q * L / 2) + r * q))) (eal : al = r / (2 * π)) :
    Sper / (1 + al * q ^ 2 * Sper) = Wper := by
  subst eal eWper eSper
  rw [Real.tanh_eq_sinh_div_cosh]
  field_simp

/-- With truncation, the screened head divided by L equals (2π/q)·ff times the factor 1 − ff·rq/(1 + rq). -/
theorem screened_head_per_area (q L r al vhead Whead ff : ℝ) (hq : 0 < q) (hL : 0 < L) (hr : 0 < r)
    (eal : al = r / (2 * π)) (evhead : vhead = 4 * π * (1 - exp ((-q) * L / 2)) / q ^ 2)
    (eWhead : Whead = vhead / L - al * q ^ 2 * (vhead / L) ^ 2 / (1 + r * q))
    (eff : ff = (1 - exp ((-q) * L / 2)) / (q * L / 2)) :
    Whead = 2 * π / q * ff * (1 - ff * r * q / (1 + r * q)) := by
  subst eff eWhead evhead eal
  field_simp
  ring

/-- With truncation, the screened head divided by L equals the screened in-plane interaction Wsh times the factor 1 − (1 − ff)(1 − ff·rq). -/
theorem screened_head_in_terms_of_sheet_interaction (q L r al vhead Whead Wsh ff : ℝ) (hq : 0 < q) (hL : 0 < L) (hr : 0 < r)
    (eal : al = r / (2 * π)) (evhead : vhead = 4 * π * (1 - exp ((-q) * L / 2)) / q ^ 2)
    (eWhead : Whead = vhead / L - al * q ^ 2 * (vhead / L) ^ 2 / (1 + r * q))
    (eWsh : Wsh = 2 * π / (q * (1 + r * q)))
    (eff : ff = (1 - exp ((-q) * L / 2)) / (q * L / 2)) :
    Whead = Wsh * (1 - (1 - ff) * (1 - ff * r * q)) := by
  subst eff eWsh eWhead evhead eal
  field_simp
  ring

/-- The difference Wsh − Whead between the screened in-plane interaction and the screened head divided by L, weighted by q/2π, equals (1 − ff)(1 − ff·rq)/(1 + rq). -/
theorem weighted_difference_of_sheet_interaction_and_head (q L r al vhead Whead Wsh ff : ℝ) (hq : 0 < q) (hL : 0 < L) (hr : 0 < r)
    (eal : al = r / (2 * π)) (evhead : vhead = 4 * π * (1 - exp ((-q) * L / 2)) / q ^ 2)
    (eWhead : Whead = vhead / L - al * q ^ 2 * (vhead / L) ^ 2 / (1 + r * q))
    (eWsh : Wsh = 2 * π / (q * (1 + r * q)))
    (eff : ff = (1 - exp ((-q) * L / 2)) / (q * L / 2)) :
    q * (Wsh - Whead) / (2 * π) = (1 - ff) * (1 - ff * r * q) / (1 + r * q) := by
  subst eff eWsh eWhead evhead eal
  field_simp
  ring

/-- The bare in-plane interaction 2π/q exceeds the screened interaction Wsh by 2πr/(1 + rq). -/
theorem bare_minus_screened_sheet_interaction (q r Wsh : ℝ) (hq : 0 < q) (hr : 0 < r) (eWsh : Wsh = 2 * π / (q * (1 + r * q))) :
    2 * π / q - Wsh = 2 * π * r / (1 + r * q) := by
  subst eWsh
  field_simp
  ring

end ScreenedCoulombInteractionOfAPolarisable
